import Mathlib

/-!
# Contact pressures on a stepped film under a stiffening polishing pad

A polishing pad presses on a film whose surface has raised (up) areas and lower (down) areas, both in contact with the pad. Each spot of the pad responds only to its own compression δ, with pressure K·δ·(1 + B·δ). Here K is the stiffness per area at zero compression, and B is the stiffening coefficient, an inverse length. The step height y is the height difference between up and down areas. The pad is compressed by d over down areas and by d + y over up areas, where the pressures are pd and pu. The up areas cover the fraction r of the surface. For a flat surface, q is the mean pressure divided by K, and dflat is the pad compression at that pressure.
-/

open Real

namespace ContactPressuresOnASteppedFilm

/-- The pressure on up areas exceeds that on down areas by K·y times a stiffening factor. This factor is one plus B times the sum of the two pad compressions. -/
theorem pressure_difference_between_up_and_down_areas (d y K B pd pu : ℝ) (hd : 0 < d) (hy : 0 < y) (hK : 0 < K) (hB : 0 < B)
    (epd : pd = K * d * (1 + B * d)) (epu : pu = K * (d + y) * (1 + B * (d + y))) :
    pu - pd = K * y * (1 + B * (2 * d + y)) := by
  subst epu epd
  ring

/-- The area-averaged pressure is K times the sum of the mean compression d + r·y and a stiffening term. That term is B times the sum of the squared mean compression and r·(1 − r)·y². -/
theorem mean_pressure_from_mean_compression_and_step (d y K B r pd pu : ℝ) (hd : 0 < d) (hy : 0 < y) (hK : 0 < K) (hB : 0 < B) (hr : 0 < r)
    (epd : pd = K * d * (1 + B * d)) (epu : pu = K * (d + y) * (1 + B * (d + y))) :
    r * pu + (1 - r) * pd = K * (d + r * y + B * ((d + r * y) ^ 2 + r * (1 - r) * y ^ 2)) := by
  subst epu epd
  ring

/-- At the compression dflat, the slope of pad pressure with respect to compression is K·√(1 + 4·B·q). -/
theorem pad_stiffness_at_flat_surface_compression (K B q dflat : ℝ) (hK : 0 < K) (hB : 0 < B) (hq : 0 < q)
    (edflat : dflat = (√(1 + 4 * B * q) - 1) / (2 * B)) :
    deriv (fun d ↦ K * d * (1 + B * d)) dflat = K * √(1 + 4 * B * q) := by
  subst edflat
  have hder : HasDerivAt (fun d ↦ K * d * (1 + B * d)) _ ((√(1 + 4 * B * q) - 1) / (2 * B)) :=
    ((hasDerivAt_id' _).const_mul K).fun_mul (((hasDerivAt_id' _).const_mul B).const_add 1)
  rw [hder.deriv]
  field_simp
  ring

end ContactPressuresOnASteppedFilm
